import Mathlib

/-!
# Intrinsic crystal-field parameters in the Newman superposition model: rank ratio and local exponent

In the Newman superposition model, each ligand contributes an axially symmetric crystal field with rank-k intrinsic parameter B̄ₖ. For d electrons with orbital shifts eσ, eπ and eδ = 0, B̄₂ = eσ + eπ and B̄₄ = (3/5)(3eσ − 4eπ). Here rho is eπ/eσ and rat is B̄₄/B̄₂.

As a function of bond length R, B̄ₖ is taken as a point-charge term proportional to R^(−p), with p = k+1, plus a same-sign term proportional to R^(−(p+g)), with g > 0. At the reference length R₀, y is the ratio of the second term to the first. With s = ln(R/R₀), B̄ₖ is proportional to exp(−ps) + y·exp(−(p+g)s). The local exponent is −d ln|B̄ₖ|/ds. A single power law matched at R₀ omits from ln|B̄ₖ| the leading term g²ys²/[2(1+y)²].
-/

open Real

namespace IntrinsicCrystalFieldParametersInThe

/-- For rho > 0, the d-electron ratio B̄₄/B̄₂ = (3/5)(3 − 4·rho)/(1 + rho) equals −12/5 + 21/[5(1 + rho)]. -/
theorem rank_four_to_rank_two_ratio_partial_fraction (rho rat : ℝ) (hrho : 0 < rho) (erat : rat = 3 / 5 * (3 - 4 * rho) / (1 + rho)) :
    rat = (-12) / 5 + 21 / (5 * (1 + rho)) := by
  subst erat
  field_simp
  ring

/-- For a sum of two same-sign power laws with exponents p and p + g, whose ratio at R₀ is y, the local exponent at R₀ (s = 0) is p + gy/(1 + y). -/
theorem local_exponent_of_two_power_laws (p g y : ℝ) (hp : 0 < p) (hg : 0 < g) (hy : 0 < y) :
    -deriv (fun s ↦ log (exp ((-p) * s) + y * exp ((-(p + g)) * s))) 0 = p + g * y / (1 + y) := by
  have hder : HasDerivAt (fun s ↦ log (exp ((-p) * s) + y * exp ((-(p + g)) * s))) _ 0 :=
    (((hasDerivAt_id' _).const_mul (-p)).exp.fun_add (((hasDerivAt_id' _).const_mul (-(p + g))).exp.const_mul y)).log (by positivity)
  rw [hder.deriv]
  field_simp
  ring

/-- The derivative of the local exponent p + gy/(1 + y) with respect to y equals g in the point-charge limit y = 0. -/
theorem local_exponent_slope_at_point_charge_limit (p g : ℝ) (hp : 0 < p) (hg : 0 < g) :
    deriv (fun y ↦ p + g * y / (1 + y)) 0 = g := by
  have hder : HasDerivAt (fun y ↦ p + g * y / (1 + y)) _ 0 :=
    (((hasDerivAt_id' _).const_mul g).fun_div ((hasDerivAt_id' _).const_add 1) (by positivity)).const_add p
  rw [hder.deriv]
  ring

/-- At the crossover y = 1, where the two terms of B̄ₖ are equal, the coefficient g²y/[2(1 + y)²] of s² takes the value g²/8. -/
theorem quadratic_coefficient_at_crossover (g : ℝ) (hg : 0 < g) :
    g ^ 2 * 1 / (2 * (1 + 1) ^ 2) = g ^ 2 / 8 := by
  ring

end IntrinsicCrystalFieldParametersInThe
